import Mathlib

/-!
# Mixed potential and plating current in electroless nickel deposition

A nickel-covered pad floats in an acid hypophosphite bath without an external circuit. Hypophosphite oxidation is taken to carry the whole anodic current and nickel-ion reduction the whole cathodic current, each following a Tafel law. At pad potential x, their current densities, both counted as positive magnitudes, are ia = jR·exp((x − eR)/pa) and ic = jM·exp(−(x − eM)/pc). Here (eR, jR) and (eM, jM) are reference points on the oxidation and reduction lines, and pa and pc are the Tafel slopes in volts per factor e in current.

The two currents balance at the mixed potential (pc·eR + pa·eM + pa·pc·ln(jM/jR))/(pa + pc). The logarithm of the plating current density there is (eM − eR + pa·ln jR + pc·ln jM)/(pa + pc), with current densities as numerical values in one fixed unit. Both formulas are taken as given.
-/

open Real

namespace MixedPotentialAndPlatingCurrentIn

/-- The derivative of pa·ia + pc·ic with respect to the pad potential is the net anodic current density ia − ic. -/
theorem deriv_slope_weighted_current_sum_eq_net_anodic_current (x eR eM pa pc jR jM ia ic : ℝ) (hpa : 0 < pa) (hpc : 0 < pc) (hjR : 0 < jR)
    (hjM : 0 < jM) (eia : ia = jR * exp ((x - eR) / pa))
    (eic : ic = jM * exp ((-(x - eM)) / pc)) :
    deriv (fun x ↦ pa * (jR * exp ((x - eR) / pa)) + pc * (jM * exp ((-(x - eM)) / pc))) x = ia - ic := by
  subst eic eia
  have hder : HasDerivAt (fun x ↦ pa * (jR * exp ((x - eR) / pa)) + pc * (jM * exp ((-(x - eM)) / pc))) _ x :=
    (((((hasDerivAt_id' _).sub_const eR).div_const pa).exp.const_mul jR).const_mul pa).fun_add (((((hasDerivAt_id' _).sub_const eM).fun_neg.div_const pc).exp.const_mul jM).const_mul pc)
  rw [hder.deriv]
  field_simp
  ring

/-- The logarithm of the plating current density changes with ln jR at the rate pa/(pa + pc). -/
theorem plating_current_log_sensitivity_to_oxidation_prefactor (eR eM pa pc jR jM : ℝ) (hpa : 0 < pa) (hpc : 0 < pc) (hjR : 0 < jR) (hjM : 0 < jM) :
    jR * deriv (fun jR ↦ (eM - eR + pa * log jR + pc * log jM) / (pa + pc)) jR = pa / (pa + pc) := by
  have hder : HasDerivAt (fun jR ↦ (eM - eR + pa * log jR + pc * log jM) / (pa + pc)) _ jR :=
    (((((hasDerivAt_id' _).log (by positivity)).const_mul pa).const_add (eM - eR)).add_const (pc * log jM)).div_const (pa + pc)
  rw [hder.deriv]
  field_simp

/-- The logarithm of the plating current density changes with ln jM at the rate pc/(pa + pc). -/
theorem plating_current_log_sensitivity_to_reduction_prefactor (eR eM pa pc jR jM : ℝ) (hpa : 0 < pa) (hpc : 0 < pc) (hjR : 0 < jR) (hjM : 0 < jM) :
    jM * deriv (fun jM ↦ (eM - eR + pa * log jR + pc * log jM) / (pa + pc)) jM = pc / (pa + pc) := by
  have hder : HasDerivAt (fun jM ↦ (eM - eR + pa * log jR + pc * log jM) / (pa + pc)) _ jM :=
    ((((hasDerivAt_id' _).log (by positivity)).const_mul pc).const_add (eM - eR + pa * log jR)).div_const (pa + pc)
  rw [hder.deriv]
  field_simp

/-- The mixed potential falls with increasing ln jR, at the rate pa·pc/(pa + pc). -/
theorem mixed_potential_falls_with_log_oxidation_prefactor (eR eM pa pc jR jM : ℝ) (hpa : 0 < pa) (hpc : 0 < pc) (hjR : 0 < jR) (hjM : 0 < jM) :
    jR * deriv (fun jR ↦ (pc * eR + pa * eM + pa * pc * log (jM / jR)) / (pa + pc)) jR = (-pa) * pc / (pa + pc) := by
  have hder : HasDerivAt (fun jR ↦ (pc * eR + pa * eM + pa * pc * log (jM / jR)) / (pa + pc)) _ jR :=
    (((((hasDerivAt_const _ jM).fun_div (hasDerivAt_id' _) (by positivity)).log (by positivity)).const_mul (pa * pc)).const_add (pc * eR + pa * eM)).div_const (pa + pc)
  rw [hder.deriv]
  field_simp
  ring

/-- The mixed potential rises with increasing ln jM, at the rate pa·pc/(pa + pc). -/
theorem mixed_potential_rises_with_log_reduction_prefactor (eR eM pa pc jR jM : ℝ) (hpa : 0 < pa) (hpc : 0 < pc) (hjR : 0 < jR) (hjM : 0 < jM) :
    jM * deriv (fun jM ↦ (pc * eR + pa * eM + pa * pc * log (jM / jR)) / (pa + pc)) jM = pa * pc / (pa + pc) := by
  have hder : HasDerivAt (fun jM ↦ (pc * eR + pa * eM + pa * pc * log (jM / jR)) / (pa + pc)) _ jM :=
    (((((hasDerivAt_id' _).div_const jR).log (by positivity)).const_mul (pa * pc)).const_add (pc * eR + pa * eM)).div_const (pa + pc)
  rw [hder.deriv]
  field_simp

end MixedPotentialAndPlatingCurrentIn
